import Mathlib

/-!
# Pair statistics behind the order dependence of L1₀ magnetic anisotropy

An A–B alloy occupies a face-centred tetragonal lattice with axial ratio gm = c/a. Alternate (001) planes α, β hold A with probabilities pa = xs+ss/2, pb = xs−ss/2; xs is the mean A fraction, ss the long-range order parameter. Occupations are independent unless stated otherwise. A nearest-neighbour bond with direction e has Néel energy L[(m·e)²−1/3], with m the magnetization direction and L = lAA, lAB or lBB according to the pair; Dp = lAA+lBB−2·lAB. The bracket summed over the four interplane bonds per site is −gs times its sum over the two in-plane bonds.

For one bond, ua, ub are its ends' A occupations (0 or 1, or their averages), cv their covariance, and Lp its coefficient L (for averages, the uncorrelated mean). In the last theorem, instead, ua, ub are the order parameters of two regions with volume fractions xs, 1−xs.
-/

open Real

namespace PairStatisticsBehindTheOrderDependence

/-- The geometric factor of the interplane bonds, gs = (4·gm² − 2)/(1 + gm²), equals 4 − 6/(1 + gm²). -/
theorem interplane_geometric_factor_alternative_form (gm gs : ℝ) (hgm : 0 < gm) (egs : gs = (4 * gm ^ 2 - 2) / (1 + gm ^ 2)) :
    gs = 4 - 6 / (1 + gm ^ 2) := by
  subst egs
  field_simp
  ring

/-- Averaged over α and β planes, the probability that an in-plane bond joins unlike atoms, in either order, is 2·xs·(1 − xs) − ss²/2. -/
theorem in_plane_unlike_pair_probability (xs ss pa pb : ℝ) (hxs : 0 < xs) (epa : pa = xs + ss / 2) (epb : pb = xs - ss / 2) :
    pa * (1 - pa) + pb * (1 - pb) = 2 * xs * (1 - xs) - ss ^ 2 / 2 := by
  subst epb epa
  ring

/-- A bond between an α site and a β site joins unlike atoms, in either order, with probability 2·xs·(1 − xs) + ss²/2. -/
theorem interplane_unlike_pair_probability (xs ss pa pb : ℝ) (hxs : 0 < xs) (epa : pa = xs + ss / 2) (epb : pb = xs - ss / 2) :
    pa * (1 - pb) + pb * (1 - pa) = 2 * xs * (1 - xs) + ss ^ 2 / 2 := by
  subst epb epa
  ring

/-- The Néel coefficient of a bond whose ends have A occupations ua and ub is the sum of the constant lBB, the linear term (lAB − lBB)·(ua + ub) and the product term Dp·ua·ub. -/
theorem bond_coefficient_in_terms_of_occupations (lAA lAB lBB ua ub Dp Lp : ℝ) (eDp : Dp = lAA + lBB - 2 * lAB)
    (eLp : Lp = lAA * ua * ub + lBB * (1 - ua) * (1 - ub) + lAB * (ua * (1 - ub) + ub * (1 - ua))) :
    Lp = lBB + (lAB - lBB) * (ua + ub) + Dp * ua * ub := by
  subst eLp eDp
  ring

/-- For a bond with mean occupations ua and ub, a covariance cv that adds cv to each of the AA and BB probabilities and subtracts 2·cv from the unlike-pair probability changes the mean coefficient from Lp to Lp + Dp·cv. -/
theorem covariance_shifts_mean_bond_coefficient (lAA lAB lBB ua ub cv Dp Lp : ℝ) (eDp : Dp = lAA + lBB - 2 * lAB)
    (eLp : Lp = lAA * ua * ub + lBB * (1 - ua) * (1 - ub) + lAB * (ua * (1 - ub) + ub * (1 - ua))) :
    (ua * ub + cv) * lAA + ((1 - ua) * (1 - ub) + cv) * lBB + (ua * (1 - ub) + ub * (1 - ua) - 2 * cv) * lAB = Lp + Dp * cv := by
  subst eLp eDp
  ring

/-- For two regions with volume fractions xs and 1 − xs and order parameters ua and ub, the volume-weighted mean square of the order parameter equals the square of its mean plus its variance. -/
theorem two_region_mean_square_order_eq_squared_mean_plus_variance (xs ua ub : ℝ) (hxs : 0 < xs) :
    xs * ua ^ 2 + (1 - xs) * ub ^ 2 = (xs * ua + (1 - xs) * ub) ^ 2 + xs * (ua - xs * ua - (1 - xs) * ub) ^ 2 + (1 - xs) * (ub - xs * ua - (1 - xs) * ub) ^ 2 := by
  ring

end PairStatisticsBehindTheOrderDependence
